import Mathlib

/-!
# Electron flux and trap filling in the nitride of a charge-trap memory cell

Electrons are injected into a nitride layer with initially empty traps of uniform density N and constant capture cross-section s. Transport is one-way and instantaneous, and each trap holds at most one electron, permanently. At depth x from the injecting face and time t, the flux Φ and trap occupancy f obey the capture law ∂f/∂t = sΦ(1 − f) and the particle balance ∂Φ/∂x = −sN(1 − f)Φ. P0 is the flux at x = 0. At low occupancy, 1 − f is replaced by 1.

For finite occupancy, y = sNx is the depth in units of the capture length 1/(sN), and the reduced fluence u is s times the number of electrons injected per unit area. The occupancy is f = (exp u − 1)/(exp u − 1 + exp y), and the relative flux Φ/P0 is exp u/(exp u − 1 + exp y).
-/

open Real

namespace ElectronFluxAndTrapFillingIn

/-- For positive x, s, N and P0, the derivative of the flux profile P0 exp(−sNx) with respect to the depth x equals −sN times that profile. This is the particle balance at low occupancy. -/
theorem exponential_flux_satisfies_low_occupancy_balance (x s N P0 : ℝ) (hx : 0 < x) (hs : 0 < s) (hN : 0 < N) (hP0 : 0 < P0) :
    deriv (fun x ↦ P0 * exp ((-s) * N * x)) x = (-s) * N * P0 * exp ((-s) * N * x) := by
  have hder : HasDerivAt (fun x ↦ P0 * exp ((-s) * N * x)) _ x :=
    ((hasDerivAt_id' _).const_mul ((-s) * N)).exp.const_mul P0
  rw [hder.deriv]
  ring

/-- For positive u and y, the derivative of the occupancy f with respect to the reduced fluence u, at fixed reduced depth y, equals the relative flux times the empty fraction 1 − f. -/
theorem occupancy_satisfies_reduced_capture_law (u y : ℝ) (hu : 0 < u) (hy : 0 < y) (hne : exp u - 1 + exp y ≠ 0) :
    deriv (fun u ↦ (exp u - 1) / (exp u - 1 + exp y)) u = exp u / (exp u - 1 + exp y) * (1 - (exp u - 1) / (exp u - 1 + exp y)) := by
  have hder : HasDerivAt (fun u ↦ (exp u - 1) / (exp u - 1 + exp y)) _ u :=
    ((hasDerivAt_id' _).exp.sub_const 1).fun_div (((hasDerivAt_id' _).exp.sub_const 1).add_const (exp y)) hne
  rw [hder.deriv]
  field_simp

/-- For positive u and y, the derivative of the relative flux with respect to the reduced depth y, at fixed reduced fluence u, equals minus the relative flux times the empty fraction 1 − f. -/
theorem relative_flux_satisfies_reduced_particle_balance (u y : ℝ) (hu : 0 < u) (hy : 0 < y) (hne : exp u - 1 + exp y ≠ 0) :
    deriv (fun y ↦ exp u / (exp u - 1 + exp y)) y = (-exp u) / (exp u - 1 + exp y) * (1 - (exp u - 1) / (exp u - 1 + exp y)) := by
  have hder : HasDerivAt (fun y ↦ exp u / (exp u - 1 + exp y)) _ y :=
    (hasDerivAt_const _ (exp u)).fun_div ((hasDerivAt_id' _).exp.const_add (exp u - 1)) hne
  rw [hder.deriv]
  field_simp
  ring

end ElectronFluxAndTrapFillingIn
